# The Hubbard dimer's Coulson-Fischer point: for t, U > 0, spin polarisation can lower the Hartree-Fock energy exactly when U > 2t

Let $t>0$ be the hopping and $U>0$ the on-site repulsion of a two-site Hubbard model with one electron of each spin. If $m\in[-1,1]$ is the spin polarisation on site 0, opposite to that on site 1, I get the mean-field energy

$$E(m)=-2t\sqrt{1-m^2}+\tfrac U2(1-m^2).$$

Its minimum should be $U/2-2t$ for $U\le 2t$ and $-2t^2/U$ otherwise, always above $(U-\sqrt{U^2+16t^2})/2$. Can this be made rigorous and machine-checked, including the claim that no other choice of orbitals does better?

## Orbitals and energy

Yes. Label the sites 0 and 1, and let the normalised complex vectors $a$ and $b$ be the spin-up and spin-down orbitals. With hopping amplitude $-t$, the unrestricted Hartree-Fock (UHF) energy is

$$-2t\,\mathrm{Re}(\bar a_0a_1+\bar b_0b_1)+U(|a_0|^2|b_0|^2+|a_1|^2|b_1|^2).$$

Site populations $(1\pm m)/2$ for spin up and $(1\mp m)/2$ for spin down, with non-negative amplitudes, give $E(m)$.

## Minimising over the polarisation

Put $q=\sqrt{1-m^2}\in[0,1]$, so the energy is $f(q)=-2tq+Uq^2/2$.

If $U\le 2t$, then
$$f(q)-(U/2-2t)=(1-q)\left(2t-\tfrac U2(1+q)\right)\ge 0,$$
with equality only at $q=1$. If $U>2t$, then
$$f(q)+\frac{2t^2}{U}=\frac U2\left(q-\frac{2t}U\right)^2\ge 0.$$

The minimiser is $q=\min(1,2t/U)$, that is, $m^2=1-\min(1,2t/U)^2$. For $U>2t$ the unpolarised energy $f(1)$ exceeds the minimum by $(U-2t)^2/(2U)>0$.

## Arbitrary orbitals

Let $x_i=|a_i|$ and $y_i=|b_i|$. Since $\mathrm{Re}(\bar a_0a_1)\le x_0x_1$, and likewise for $b$, using moduli cannot raise the energy. Define $q=x_0y_0+x_1y_1$ and $p=x_0y_1+x_1y_0$; both lie in $[0,1]$. Normalisation gives

$$x_0x_1+y_0y_1=pq,\qquad x_0^2y_0^2+x_1^2y_1^2=\tfrac12(1-p^2+q^2).$$

The energy is therefore at least $-2tpq+\frac U2(1-p^2+q^2)\ge f(q)$, because $p\le1$. The polarised family already reaches the global minimum.

## The gap to the singlet energy

In the basis of the covalent and even ionic singlets, the Hamiltonian has diagonal $(0,U)$ and off-diagonal elements $-2t$. Its lower eigenvalue is $E_-=(U-\sqrt{U^2+16t^2})/2$, with normalised eigenvector $(2t,-E_-)/\sqrt{4t^2+E_-^2}$.

For $U\le2t$, the gap follows from $\sqrt{U^2+16t^2}>4t$. For $U>2t$, set $w=4t^2/U<2t$. Then $(U+w)^2=U^2+8t^2+w^2<U^2+16t^2$, so $E_-<-w/2=-2t^2/U$.

As $U/t\to\infty$, $E_-\approx-4t^2/U$, so UHF recovers half of the leading energy lowering. The gap closes at $U=0$: for $t=1$, both energies are then $-2$.

## The Lean file

```lean
import Mathlib

open Matrix
open scoped ComplexConjugate

namespace HubbardDimerCoulsonFischer

noncomputable section

/-- A one-electron orbital on the two sites is normalised. -/
def IsNormalized (a : Fin 2 → ℂ) : Prop := ‖a 0‖ ^ 2 + ‖a 1‖ ^ 2 = 1

/-- Unrestricted Hartree-Fock energy of the dimer with a spin-up electron in orbital `a` and a
spin-down electron in orbital `b`: hopping energy plus on-site repulsion. -/
def uhfEnergy (t U : ℝ) (a b : Fin 2 → ℂ) : ℝ :=
  -2 * t * ((conj (a 0) * a 1).re + (conj (b 0) * b 1).re)
    + U * (‖a 0‖ ^ 2 * ‖b 0‖ ^ 2 + ‖a 1‖ ^ 2 * ‖b 1‖ ^ 2)

/-- Spin-up orbital with site populations `(1 + m)/2` and `(1 - m)/2`. -/
def upOrbital (m : ℝ) : Fin 2 → ℂ :=
  ![((√((1 + m) / 2) : ℝ) : ℂ), ((√((1 - m) / 2) : ℝ) : ℂ)]

/-- Spin-down orbital with site populations `(1 - m)/2` and `(1 + m)/2`. -/
def downOrbital (m : ℝ) : Fin 2 → ℂ :=
  ![((√((1 - m) / 2) : ℝ) : ℂ), ((√((1 + m) / 2) : ℝ) : ℂ)]

/-- Mean-field energy as a function of the spin polarisation `m`. -/
def spinEnergy (t U m : ℝ) : ℝ := -2 * t * √(1 - m ^ 2) + U * (1 - m ^ 2) / 2

/-- The two-branch energy: `U/2 - 2t` for `U ≤ 2t`, and `-2t²/U` for `U > 2t`. -/
def uhfMin (t U : ℝ) : ℝ := if U ≤ 2 * t then U / 2 - 2 * t else -2 * t ^ 2 / U

/-- Hamiltonian of the dimer in the basis of the covalent and the even ionic singlet. -/
def singletHamiltonian (t U : ℝ) : Matrix (Fin 2) (Fin 2) ℝ := !![0, -2 * t; -2 * t, U]

/-- The energy `(U - √(U² + 16t²))/2`. -/
def exactEnergy (t U : ℝ) : ℝ := (U - √(U ^ 2 + 16 * t ^ 2)) / 2

/-- The oppositely polarised orbitals are normalised, and their Hartree-Fock energy is the
mean-field energy at polarisation `m`. -/
theorem uhfEnergy_polarized (t U : ℝ) {m : ℝ} (hm : m ∈ Set.Icc (-1 : ℝ) 1) :
    IsNormalized (upOrbital m) ∧ IsNormalized (downOrbital m) ∧
      uhfEnergy t U (upOrbital m) (downOrbital m) = spinEnergy t U m := by
  have h1 : 0 ≤ (1 + m) / 2 := by linarith [hm.1]
  have h2 : 0 ≤ (1 - m) / 2 := by linarith [hm.2]
  have hp := Real.sq_sqrt h1
  have hs := Real.sq_sqrt h2
  have hps : √(1 - m ^ 2) = 2 * (√((1 + m) / 2) * √((1 - m) / 2)) := by
    rw [← Real.sqrt_mul h1, show 1 - m ^ 2 = 2 ^ 2 * ((1 + m) / 2 * ((1 - m) / 2)) by ring,
      Real.sqrt_mul (by norm_num : (0 : ℝ) ≤ 2 ^ 2), Real.sqrt_sq (by norm_num)]
  simp only [IsNormalized, uhfEnergy, upOrbital, downOrbital, Matrix.cons_val_zero,
    Matrix.cons_val_one, Complex.conj_ofReal, ← Complex.ofReal_mul, Complex.ofReal_re,
    Complex.norm_real, Real.norm_eq_abs, sq_abs]
  refine ⟨by rw [hp, hs]; ring, by rw [hp, hs]; ring, ?_⟩
  rw [spinEnergy, hps, hp, hs]
  ring

/-- In terms of a bond variable `q ≤ 1`, the energy `-2tq + Uq²/2` is at least the two-branch
energy, with equality exactly at `q = min(1, 2t/U)`. -/
theorem bond_energy_bound {t U q : ℝ} (hU : 0 < U) (hq : q ≤ 1) :
    uhfMin t U ≤ -2 * t * q + U * q ^ 2 / 2 ∧
      (-2 * t * q + U * q ^ 2 / 2 = uhfMin t U ↔ q = min 1 (2 * t / U)) := by
  have hU' := hU.ne'
  by_cases h : U ≤ 2 * t
  · have hr : 1 ≤ 2 * t / U := (le_div_iff₀ hU).2 (by linarith)
    rw [uhfMin, if_pos h, min_eq_left hr]
    -- the excess energy factorises
    have key : -2 * t * q + U * q ^ 2 / 2 - (U / 2 - 2 * t)
        = (1 - q) * (2 * t - U * (1 + q) / 2) := by ring
    have hf : 0 ≤ 2 * t - U * (1 + q) / 2 := by
      nlinarith [mul_nonneg hU.le (sub_nonneg.2 hq)]
    refine ⟨by linarith [mul_nonneg (sub_nonneg.2 hq) hf], fun e => ?_, fun e => ?_⟩
    · by_contra hne
      have hlt : 0 < 1 - q := sub_pos.2 (lt_of_le_of_ne hq hne)
      have hf' : 0 < 2 * t - U * (1 + q) / 2 := by nlinarith [mul_pos hU hlt]
      linarith [mul_pos hlt hf']
    · rw [e]; ring
  · have hr : 2 * t / U ≤ 1 := (div_le_iff₀ hU).2 (by linarith)
    rw [uhfMin, if_neg h, min_eq_right hr]
    -- the excess energy is a complete square
    have key : -2 * t * q + U * q ^ 2 / 2 - (-2 * t ^ 2 / U)
        = U / 2 * (q - 2 * t / U) ^ 2 := by
      field_simp
      ring
    refine ⟨by linarith [mul_nonneg (half_pos hU).le (sq_nonneg (q - 2 * t / U))],
      fun e => ?_, fun e => ?_⟩
    · have h0 : U / 2 * (q - 2 * t / U) ^ 2 = 0 := by linarith
      have h1 := (mul_eq_zero.1 h0).resolve_left (half_pos hU).ne'
      exact sub_eq_zero.1 (pow_eq_zero_iff (two_ne_zero) |>.1 h1)
    · have h0 : q - 2 * t / U = 0 := sub_eq_zero.2 e
      rw [h0] at key
      linarith

/-- A polarisation `m` in `[-1, 1]` has the two-branch energy exactly when
`m² = 1 - min(1, 2t/U)²`. -/
theorem optimal_polarization {t U m : ℝ} (ht : 0 < t) (hU : 0 < U)
    (hm : m ∈ Set.Icc (-1 : ℝ) 1) :
    spinEnergy t U m = uhfMin t U ↔ m ^ 2 = 1 - (min 1 (2 * t / U)) ^ 2 := by
  have h0 : 0 ≤ 1 - m ^ 2 := by nlinarith [hm.1, hm.2]
  have hs := Real.sq_sqrt h0
  have hq : √(1 - m ^ 2) ≤ 1 := Real.sqrt_le_iff.2 ⟨by norm_num, by nlinarith [sq_nonneg m]⟩
  have hr : 0 ≤ min 1 (2 * t / U) := le_min (by norm_num) (by positivity)
  have he : spinEnergy t U m = -2 * t * √(1 - m ^ 2) + U * √(1 - m ^ 2) ^ 2 / 2 := by
    rw [hs, spinEnergy]
  rw [he, (bond_energy_bound hU hq).2]
  constructor
  · intro e
    rw [← e, hs]; ring
  · intro e
    rw [e, sub_sub_cancel, Real.sqrt_sq hr]

/-- The minimum of the mean-field energy over all polarisations `m` in `[-1, 1]` is `U/2 - 2t`
for `U ≤ 2t` and `-2t²/U` for `U > 2t`. -/
theorem spinEnergy_minimum {t U : ℝ} (ht : 0 < t) (hU : 0 < U) :
    IsLeast (spinEnergy t U '' Set.Icc (-1) 1) (uhfMin t U) := by
  constructor
  · have hr : 0 ≤ min 1 (2 * t / U) := le_min (by norm_num) (by positivity)
    have hr1 : min 1 (2 * t / U) ≤ 1 := min_le_left _ _
    have h0 : 0 ≤ 1 - (min 1 (2 * t / U)) ^ 2 := by nlinarith
    have hm : √(1 - (min 1 (2 * t / U)) ^ 2) ∈ Set.Icc (-1 : ℝ) 1 :=
      ⟨by linarith [Real.sqrt_nonneg (1 - (min 1 (2 * t / U)) ^ 2)],
        Real.sqrt_le_iff.2 ⟨by norm_num, by nlinarith [sq_nonneg (min 1 (2 * t / U))]⟩⟩
    exact ⟨_, hm, (optimal_polarization ht hU hm).2 (Real.sq_sqrt h0)⟩
  · rintro _ ⟨m, hm, rfl⟩
    have h0 : 0 ≤ 1 - m ^ 2 := by nlinarith [hm.1, hm.2]
    have hq : √(1 - m ^ 2) ≤ 1 := Real.sqrt_le_iff.2 ⟨by norm_num, by nlinarith [sq_nonneg m]⟩
    have h := (bond_energy_bound (t := t) hU hq).1
    rwa [Real.sq_sqrt h0] at h

/-- Coulson-Fischer point: some polarised state lies below the unpolarised one exactly when
`U > 2t`. -/
theorem coulson_fischer_point {t U : ℝ} (ht : 0 < t) (hU : 0 < U) :
    (∃ m ∈ Set.Icc (-1 : ℝ) 1, spinEnergy t U m < spinEnergy t U 0) ↔ 2 * t < U := by
  have hU' := hU.ne'
  have hs : √(1 - (0 : ℝ) ^ 2) = 1 := by norm_num
  have hz : spinEnergy t U 0 = U / 2 - 2 * t := by rw [spinEnergy, hs]; ring
  rw [hz]
  constructor
  · rintro ⟨m, hm, hlt⟩
    by_contra h
    have hmin := (spinEnergy_minimum ht hU).2 ⟨m, hm, rfl⟩
    rw [uhfMin, if_pos (not_lt.1 h)] at hmin
    linarith
  · intro h
    obtain ⟨⟨m, hm, he⟩, _⟩ := spinEnergy_minimum ht hU
    refine ⟨m, hm, ?_⟩
    rw [he, uhfMin, if_neg (not_le.2 h)]
    have key : U / 2 - 2 * t - (-2 * t ^ 2 / U) = (U - 2 * t) ^ 2 / (2 * U) := by
      field_simp
      ring
    have hpos : 0 < (U - 2 * t) ^ 2 / (2 * U) :=
      div_pos (pow_pos (sub_pos.2 h) 2) (by linarith)
    linarith

/-- The two-branch energy is the minimum of the unrestricted Hartree-Fock energy over all pairs
of normalised complex orbitals, one for each spin. -/
theorem uhf_global_minimum {t U : ℝ} (ht : 0 < t) (hU : 0 < U) :
    IsLeast {E | ∃ a b, IsNormalized a ∧ IsNormalized b ∧ E = uhfEnergy t U a b}
      (uhfMin t U) := by
  constructor
  · obtain ⟨⟨m, hm, he⟩, _⟩ := spinEnergy_minimum ht hU
    obtain ⟨ha, hb, hE⟩ := uhfEnergy_polarized t U hm
    exact ⟨_, _, ha, hb, by rw [hE, he]⟩
  · rintro _ ⟨a, b, ha, hb, rfl⟩
    -- replacing amplitudes by their moduli can only lower the hopping energy
    have hop : ∀ z w : ℂ, (conj z * w).re ≤ ‖z‖ * ‖w‖ := fun z w => by
      have h := Complex.re_le_norm (conj z * w)
      rwa [norm_mul, RCLike.norm_conj] at h
    have hA := hop (a 0) (a 1)
    have hB := hop (b 0) (b 1)
    unfold IsNormalized at ha hb
    unfold uhfEnergy
    have x0 := norm_nonneg (a 0)
    have x1 := norm_nonneg (a 1)
    have y0 := norm_nonneg (b 0)
    have y1 := norm_nonneg (b 1)
    generalize ‖a 0‖ = p0 at *
    generalize ‖a 1‖ = p1 at *
    generalize ‖b 0‖ = r0 at *
    generalize ‖b 1‖ = r1 at *
    -- overlap q and crossed overlap p of the two vectors of moduli
    obtain ⟨q, hq⟩ : ∃ q, q = p0 * r0 + p1 * r1 := ⟨_, rfl⟩
    obtain ⟨p, hp⟩ : ∃ p, p = p0 * r1 + p1 * r0 := ⟨_, rfl⟩
    have hq0 : 0 ≤ q := by rw [hq]; positivity
    have hp0 : 0 ≤ p := by rw [hp]; positivity
    have hq1 : q ≤ 1 := by nlinarith [sq_nonneg (p0 - r0), sq_nonneg (p1 - r1)]
    have hp1 : p ≤ 1 := by nlinarith [sq_nonneg (p0 - r1), sq_nonneg (p1 - r0)]
    have e1 : p0 * p1 + r0 * r1 = p * q := by
      rw [hp, hq]; linear_combination (-(r0 * r1)) * ha - p0 * p1 * hb
    have e2 : p0 ^ 2 * r0 ^ 2 + p1 ^ 2 * r1 ^ 2 = (1 - p ^ 2 + q ^ 2) / 2 := by
      rw [hp, hq]; linear_combination (r0 ^ 2 + r1 ^ 2) / 2 * ha + 1 / 2 * hb
    have hpq : p * q ≤ q := by nlinarith
    have h1 := mul_le_mul_of_nonneg_left ((add_le_add hA hB).trans (e1.le.trans hpq)) ht.le
    have h2 : 0 ≤ U * (1 - p ^ 2) := mul_nonneg hU.le (by nlinarith)
    rw [e2]
    linarith [(bond_energy_bound (t := t) hU hq1).1]

/-- The energy `(U - √(U² + 16t²))/2` is an eigenvalue of the singlet Hamiltonian, with an
explicit nonzero eigenvector. -/
theorem exactEnergy_eigenvector {t : ℝ} (U : ℝ) (ht : 0 < t) :
    ![2 * t, -exactEnergy t U] ≠ 0 ∧
      singletHamiltonian t U *ᵥ ![2 * t, -exactEnergy t U]
        = exactEnergy t U • ![2 * t, -exactEnergy t U] := by
  have hs : √(U ^ 2 + 16 * t ^ 2) ^ 2 = U ^ 2 + 16 * t ^ 2 := Real.sq_sqrt (by positivity)
  have root : exactEnergy t U ^ 2 = U * exactEnergy t U + 4 * t ^ 2 := by
    unfold exactEnergy
    linear_combination hs / 4
  constructor
  · intro h
    have h0 := congrFun h 0
    exact ht.ne' (by simpa using h0)
  · ext i
    fin_cases i <;>
      simp [singletHamiltonian, Matrix.mulVec, dotProduct, Fin.sum_univ_succ] <;>
      nlinarith [root]

/-- The two-branch energy `uhfMin` lies strictly above `(U - √(U² + 16t²))/2` for all positive `t`
and `U`. -/
theorem exactEnergy_lt_uhfMin {t U : ℝ} (ht : 0 < t) (hU : 0 < U) :
    exactEnergy t U < uhfMin t U := by
  unfold exactEnergy uhfMin
  split_ifs with h
  · have hs : 4 * t < √(U ^ 2 + 16 * t ^ 2) :=
      (Real.lt_sqrt (by positivity)).2 (by nlinarith [pow_pos hU 2])
    linarith
  · obtain ⟨w, hw⟩ : ∃ w, w = 4 * t ^ 2 / U := ⟨_, rfl⟩
    have hw0 : 0 < w := by rw [hw]; positivity
    have hwU : w * U = 4 * t ^ 2 := by rw [hw]; exact div_mul_cancel₀ _ hU.ne'
    have hw2 : w < 2 * t := by
      rw [hw, div_lt_iff₀ hU]
      nlinarith [mul_pos ht (sub_pos.2 (not_le.1 h))]
    have hs : U + w < √(U ^ 2 + 16 * t ^ 2) :=
      (Real.lt_sqrt (by positivity)).2 (by nlinarith [pow_pos ht 2])
    have e : -2 * t ^ 2 / U = -w / 2 := by rw [hw]; ring
    rw [e]
    linarith

end

end HubbardDimerCoulsonFischer
```

```lean
#print axioms HubbardDimerCoulsonFischer.coulson_fischer_point
#print axioms HubbardDimerCoulsonFischer.uhf_global_minimum
#print axioms HubbardDimerCoulsonFischer.exactEnergy_eigenvector
#print axioms HubbardDimerCoulsonFischer.exactEnergy_lt_uhfMin
```

```
'HubbardDimerCoulsonFischer.coulson_fischer_point' depends on axioms: [propext, Classical.choice, Quot.sound]
'HubbardDimerCoulsonFischer.uhf_global_minimum' depends on axioms: [propext, Classical.choice, Quot.sound]
'HubbardDimerCoulsonFischer.exactEnergy_eigenvector' depends on axioms: [propext, Classical.choice, Quot.sound]
'HubbardDimerCoulsonFischer.exactEnergy_lt_uhfMin' depends on axioms: [propext, Classical.choice, Quot.sound]
```

## What the theorems say

`uhfEnergy` is the orbital energy above, `spinEnergy` is $E(m)$, and `uhfMin` is the two-branch formula. `IsLeast` means that a value belongs to the set and bounds it from below. `spinEnergy_minimum` states this for $m\in[-1,1]$, and `uhf_global_minimum` for all pairs of normalised complex orbitals. `coulson_fischer_point` locates the threshold in $U/t$, not at a bond length of a real molecule.

`exactEnergy_eigenvector` proves that `exactEnergy` is an eigenvalue of the given $2\times2$ matrix, using the unnormalised vector $(2t,-E_-)$. The derivation of that matrix from the many-electron Hamiltonian, and the identification of $E_-$ as the ground-state energy, are physical input. In this two-site model with on-site repulsion only, the result illustrates the spin-symmetry breaking met in UHF calculations on stretched H₂.

## How the proof runs

`uhfEnergy_polarized` checks the explicit orbitals. `bond_energy_bound` contains the factorisation and the completed square, each as an identity named `key`; `optimal_polarization` translates its equality case back to $m$.

In `uhf_global_minimum`, `hop` is the modulus inequality, and `p0`, `p1`, `r0`, `r1` stand for $x_0,x_1,y_0,y_1$. The identities `e1` and `e2` are the two displayed consequences of normalisation, which `linear_combination` verifies from `ha` and `hb`. `exactEnergy_lt_uhfMin` splits at $U=2t$ and compares squares through `Real.lt_sqrt`.
